import Mathlib

/-!
# Principal permittivities of a porous film: trace bound and Maxwell Garnett identities

A film has a host of relative permittivity m and pores of relative permittivity f < m and volume fraction q. Both are linear, isotropic and lossless; fields are static. Each principal effective permittivity k is described by w = 1/(m−k). For aligned ellipsoidal pores the Maxwell Garnett model, taken as given, has w = 1/(q(m−f)) − (1−q)L/(qm), with depolarization factors L = L1, L2, 1−L1−L2 along the three axes. The symbol d is a change of w at fixed m. For elliptical cylinders the in-plane values are w+et and w−et, where w belongs to circular cylinders.

The first two theorems are steps toward a variational bound on k. There Ef and s are components of the trial field in a pore and of a constant auxiliary vector, and w instead denotes the coefficient of −s² in the lower bound 2s−ws² on m−k.
-/

open Real

namespace PrincipalPermittivitiesOfAPorousFilm

/-- For one field component in a pore, the difference between (m−f)Ef² and the expression 2sEf/q − s²/(q²(m−f)), which is affine in Ef, equals the square of (m−f)Ef − s/q divided by the contrast m−f. -/
theorem pore_field_term_complete_square (m f q s Ef : ℝ) (hm : 0 < m) (hf : 0 < f) (hq : 0 < q) (hs : 0 < s) (hEf : 0 < Ef)
    (hne : q ^ 2 * (m - f) ≠ 0) (hne1 : m - f ≠ 0) :
    (m - f) * Ef ^ 2 - (2 * s * Ef / q - s ^ 2 / (q ^ 2 * (m - f))) = ((m - f) * Ef - s / q) ^ 2 / (m - f) := by
  field_simp
  ring

/-- For a positive coefficient w, the variational expression 2s − ws² takes the value 1/w at s = 1/w. -/
theorem variational_bound_value_at_reciprocal_coefficient (w : ℝ) (hw : 0 < w) :
    2 * (1 / w) - w * (1 / w) ^ 2 = 1 / w := by
  field_simp
  ring

/-- The Maxwell Garnett values of w along the three axes sum to 3/(q(m−f)) − (1−q)/(qm), which does not depend on the depolarization factors. -/
theorem maxwell_garnett_trace_independent_of_pore_shape (m f q L1 L2 : ℝ) (hm : 0 < m) (hf : 0 < f) (hq : 0 < q) (hL1 : 0 < L1) (hL2 : 0 < L2)
    (hne : q * (m - f) ≠ 0) :
    1 / (q * (m - f)) - (1 - q) * L1 / (q * m) + (1 / (q * (m - f)) - (1 - q) * L2 / (q * m)) + (1 / (q * (m - f)) - (1 - q) * (1 - L1 - L2) / (q * m)) = 3 / (q * (m - f)) - (1 - q) / (q * m) := by
  ring

/-- When w changes by d > 0 at fixed host permittivity, the change 1/w − 1/(w+d) of the principal permittivity equals the first-order term d/w² minus d²/(w²(w+d)). -/
theorem permittivity_change_linear_term_and_remainder (w d : ℝ) (hw : 0 < w) (hd : 0 < d) :
    1 / w - 1 / (w + d) = d / w ^ 2 - d ^ 2 / (w ^ 2 * (w + d)) := by
  field_simp
  ring

/-- Along an axis with depolarization factor L1, the Maxwell Garnett value of w equals 1/(m−f) − L1/m divided by the porosity q, plus the porosity-independent term L1/m. -/
theorem maxwell_garnett_w_affine_in_inverse_porosity (m f q L1 : ℝ) (hm : 0 < m) (hf : 0 < f) (hq : 0 < q) (hL1 : 0 < L1)
    (hne : q * (m - f) ≠ 0) (hne1 : m - f ≠ 0) :
    1 / (q * (m - f)) - (1 - q) * L1 / (q * m) = (1 / (m - f) - L1 / m) / q + L1 / m := by
  field_simp
  ring

/-- When an elliptical pore cross-section splits the in-plane value w into w+et and w−et, the mean of the two in-plane permittivities changes by −et²/(w(w²−et²)) from its value for circular cylinders. -/
theorem elliptical_pores_mean_in_plane_permittivity_shift (w et : ℝ) (hw : 0 < w) (het : 0 < et) (hne : w - et ≠ 0)
    (hne1 : w * (w ^ 2 - et ^ 2) ≠ 0) :
    1 / w - (1 / (w + et) + 1 / (w - et)) / 2 = (-et ^ 2) / (w * (w ^ 2 - et ^ 2)) := by
  grind

end PrincipalPermittivitiesOfAPorousFilm
